import Mathlib

/-!
# Film balance and etch rate under pulsed bias

A material such as porous SiCOH or SiCN is etched in a fluorocarbon plasma with pulsed wafer bias. The duty u is the fraction of each period with bias on. Constant rates are assumed: Ds is the net film deposition rate with bias off, Es the net removal rate of a closed film with bias on, and Ss the recession rate of the material under continuous bias. The critical duty is Ds/(Ds + Es).

In the patchy-film model, patches of thickness ls cover part of the surface. With bias on, film arrives at rate As and is removed at rate Ks times the coverage, where Ks = Es + As. Bare material is etched at the local rate Ss·Ks/Es. For short periods, sol is the coverage at time ts, z0 its initial value and ths its stationary value.
-/

open Real

namespace FilmBalanceAndEtchRateUnder

/-- Converting the deposition rate from film thickness to material thickness, Ds·Ss/Es, and comparing it with Ss gives the same critical duty as comparing Ds with Es. -/
theorem critical_duty_same_in_material_thickness (Ds Es Ss : ℝ) (hDs : 0 < Ds) (hEs : 0 < Es) (hSs : 0 < Ss) :
    Ds * Ss / Es / (Ds * Ss / Es + Ss) = Ds / (Ds + Es) := by
  field_simp

/-- The mean recession rate Ss·(u − (1 − u)·Ds/Es) equals Ss times the excess of the duty over the critical duty, divided by one minus the critical duty. -/
theorem recession_rate_eq_excess_over_critical_duty (u Ds Es Ss : ℝ) (hu : 0 < u) (hDs : 0 < Ds) (hEs : 0 < Es) (hSs : 0 < Ss)
    (hne : 1 - Ds / (Ds + Es) ≠ 0) :
    Ss * (u - (1 - u) * Ds / Es) = Ss * (u - Ds / (Ds + Es)) / (1 - Ds / (Ds + Es)) := by
  grind

/-- A coverage that relaxes exponentially from z0 toward ths, with rate constant u·Ks/ls, satisfies the cycle-averaged balance of film deposition, arrival and removal. -/
theorem exponential_coverage_satisfies_rate_equation (u Ds Es As ls ts z0 Ks ths sol : ℝ) (hu : 0 < u) (hDs : 0 < Ds) (hEs : 0 < Es)
    (hAs : 0 < As) (hls : 0 < ls) (hts : 0 < ts) (hz0 : 0 < z0) (eKs : Ks = Es + As)
    (eths : ths = ((1 - u) * Ds + u * As) / (u * Ks))
    (esol : sol = ths + (z0 - ths) * exp ((-u) * Ks * ts / ls)) :
    ls * deriv (fun ts ↦ ((1 - u) * Ds + u * As) / (u * (Es + As)) + (z0 - ((1 - u) * Ds + u * As) / (u * (Es + As))) * exp ((-u) * (Es + As) * ts / ls)) ts = (1 - u) * Ds + u * As - u * Ks * sol := by
  subst esol eths eKs
  have hder : HasDerivAt (fun ts ↦ ((1 - u) * Ds + u * As) / (u * (Es + As)) + (z0 - ((1 - u) * Ds + u * As) / (u * (Es + As))) * exp ((-u) * (Es + As) * ts / ls)) _ ts :=
    ((((hasDerivAt_id' _).const_mul ((-u) * (Es + As))).div_const ls).exp.const_mul (z0 - ((1 - u) * Ds + u * As) / (u * (Es + As)))).const_add (((1 - u) * Ds + u * As) / (u * (Es + As)))
  rw [hder.deriv]
  field_simp
  ring

/-- The stationary bare fraction 1 − ths equals the cycle-averaged net removal rate of a closed film, u·Es − (1 − u)·Ds, divided by u·Ks. -/
theorem stationary_bare_fraction_eq_net_removal_ratio (u Ds Es As Ks ths : ℝ) (hu : 0 < u) (hDs : 0 < Ds) (hEs : 0 < Es) (hAs : 0 < As)
    (eKs : Ks = Es + As) (eths : ths = ((1 - u) * Ds + u * As) / (u * Ks)) :
    1 - ths = (u * Es - (1 - u) * Ds) / (u * Ks) := by
  subst eths eKs
  field_simp
  ring

/-- The duty times the local etch rate of bare material times the stationary bare fraction equals Ss·(u − (1 − u)·Ds/Es). -/
theorem recession_rate_from_stationary_bare_fraction (u Ds Es Ss As Ks ths : ℝ) (hu : 0 < u) (hDs : 0 < Ds) (hEs : 0 < Es) (hSs : 0 < Ss)
    (hAs : 0 < As) (eKs : Ks = Es + As) (eths : ths = ((1 - u) * Ds + u * As) / (u * Ks)) :
    u * (Ss * Ks / Es) * (1 - ths) = Ss * (u - (1 - u) * Ds / Es) := by
  subst eths eKs
  field_simp
  ring

end FilmBalanceAndEtchRateUnder
